import Mathlib

/-!
# Exceptional points of two resonances with linearly varying widths

Two resonances, σ* and π*, are described by H = V − iΓ/2, with V and Γ real symmetric and linear in the scaled nuclear displacements X, Y from the conical intersection of V. The traceless part of H is aσz + bσx, with a = X − iγ₁, b = Y − iγ₂; the complex gap is 2√D, D = a² + b². Mirror symmetry (σ*, X even; π*, Y odd) gives γ₁ = (Γ₁₁ − Γ₂₂)/4 = G + k1·X and γ₂ = Γ₁₂/2 = k2·Y, with G, k1, k2 taken positive. The exceptional points, where D = 0, lie at X = −k2·G/dd, Y = ±G/dd, with dd = 1 + k1·k2. The curve Im D = 0 is the ellipse G·X + k1·X² + k2·Y² = 0. The parameter q multiplies both slopes k1 and k2; q = 0 means constant widths.
-/

open Real

namespace ExceptionalPointsOfTwoResonancesWith

/-- With both slopes scaled by q, the common X coordinate of the exceptional points, −q·k2·G/(1 + q²·k1·k2), has derivative −k2·G with respect to q at q = 0. -/
theorem exceptional_point_shift_first_order (G k1 k2 : ℝ) (hG : 0 < G) (hk1 : 0 < k1) (hk2 : 0 < k2) (hne : 1 + 0 ^ 2 * k1 * k2 ≠ 0) :
    deriv (fun q ↦ (-q) * k2 * G / (1 + q ^ 2 * k1 * k2)) 0 = (-k2) * G := by
  have hder : HasDerivAt (fun q ↦ (-q) * k2 * G / (1 + q ^ 2 * k1 * k2)) _ 0 :=
    (((hasDerivAt_id' _).fun_neg.mul_const k2).mul_const G).fun_div (((((hasDerivAt_id' _).fun_pow 2).mul_const k1).mul_const k2).const_add 1) (by positivity)
  rw [hder.deriv]
  ring

/-- With both slopes scaled by q, the separation of the exceptional points along Y, 2G/(1 + q²·k1·k2), has zero derivative with respect to q at q = 0. -/
theorem exceptional_point_separation_no_first_order_change (G k1 k2 : ℝ) (hG : 0 < G) (hk1 : 0 < k1) (hk2 : 0 < k2) (hne : 1 + 0 ^ 2 * k1 * k2 ≠ 0) :
    deriv (fun q ↦ 2 * G / (1 + q ^ 2 * k1 * k2)) 0 = 0 := by
  have hder : HasDerivAt (fun q ↦ 2 * G / (1 + q ^ 2 * k1 * k2)) _ 0 :=
    (hasDerivAt_const _ (2 * G)).fun_div (((((hasDerivAt_id' _).fun_pow 2).mul_const k1).mul_const k2).const_add 1) (by positivity)
  rw [hder.deriv]
  ring

/-- The exceptional-point coordinates X = −k2·G/dd, Y = ±G/dd satisfy the equation of the ellipse, G·X + k1·X² + k2·Y² = 0. -/
theorem exceptional_points_lie_on_ellipse (G k1 k2 dd : ℝ) (hG : 0 < G) (hk1 : 0 < k1) (hk2 : 0 < k2) (edd : dd = 1 + k1 * k2) :
    G * ((-k2) * G / dd) + k1 * ((-k2) * G / dd) ^ 2 + k2 * (G / dd) ^ 2 = 0 := by
  subst edd
  field_simp
  ring

end ExceptionalPointsOfTwoResonancesWith
